import Mathlib

/-!
# Elastic energy of a wafer and flow in the adhesive layer beneath it

A wafer, a cubic Kirchhoff plate with σzz = 0, lies on an incompressible Newtonian adhesive of viscosity eta over a rigid carrier, without slip or inertia. c11, c12, c44 are its elastic constants and exx, eyy, ezz, exy its tensor strains. fred is its energy density with ezz eliminated, with coefficients Q1, Q2. z is the height above the carrier.

In a thin layer of local thickness h, the velocity along one in-plane direction is
v(z) = z(z−h)·gp/(2·eta) + z·Uw/h,
where gp is the pressure gradient and Uw the velocity of the wafer's bonded face, both along that direction.

For a small thickness wave of wavenumber k on a layer of mean thickness h, neglecting the bonded face's in-plane motion, the vertical velocity has the profile
W(z) = Am·[(sinh(kh) + kh·cosh(kh))(sinh(kz) − kz·cosh(kz)) + kh·sinh(kh)·kz·sinh(kz)],
with Am independent of position. The in-plane velocity is proportional to dW/dz.
-/

open Real

namespace ElasticEnergyOfAWaferAnd

/-- For positive elastic constants and strains, the derivative of the cubic energy density c11(exx² + eyy² + ezz²)/2 + c12(exx·eyy + eyy·ezz + ezz·exx) + 2·c44·exy² with respect to ezz is c11(ezz + c12(exx + eyy)/c11). -/
theorem energy_density_deriv_normal_strain (c11 c12 c44 exx eyy ezz exy : ℝ) (hc11 : 0 < c11) (hc12 : 0 < c12) (hc44 : 0 < c44)
    (hexx : 0 < exx) (heyy : 0 < eyy) (hezz : 0 < ezz) (hexy : 0 < exy) :
    deriv (fun ezz ↦ c11 * (exx ^ 2 + eyy ^ 2 + ezz ^ 2) / 2 + c12 * (exx * eyy + eyy * ezz + ezz * exx) + 2 * c44 * exy ^ 2) ezz = c11 * (ezz + c12 * (exx + eyy) / c11) := by
  have hder : HasDerivAt (fun ezz ↦ c11 * (exx ^ 2 + eyy ^ 2 + ezz ^ 2) / 2 + c12 * (exx * eyy + eyy * ezz + ezz * exx) + 2 * c44 * exy ^ 2) _ ezz :=
    ((((((hasDerivAt_id' _).fun_pow 2).const_add (exx ^ 2 + eyy ^ 2)).const_mul c11).div_const 2).fun_add (((((hasDerivAt_id' _).const_mul eyy).const_add (exx * eyy)).fun_add ((hasDerivAt_id' _).mul_const exx)).const_mul c12)).add_const (2 * c44 * exy ^ 2)
  rw [hder.deriv]
  field_simp
  ring

/-- For positive elastic constants and positive exx, eyy, exy, substituting −c12(exx + eyy)/c11 for ezz in the cubic energy density gives fred = Q1(exx² + eyy²)/2 + Q2·exx·eyy + 2·c44·exy², where Q1 = c11 − c12²/c11 and Q2 = c12 − c12²/c11. -/
theorem energy_density_at_plane_stress_strain (c11 c12 c44 exx eyy exy Q1 Q2 fred : ℝ) (hc11 : 0 < c11) (hc12 : 0 < c12)
    (hc44 : 0 < c44) (hexx : 0 < exx) (heyy : 0 < eyy) (hexy : 0 < exy)
    (eQ1 : Q1 = c11 - c12 ^ 2 / c11) (eQ2 : Q2 = c12 - c12 ^ 2 / c11)
    (efred : fred = Q1 * (exx ^ 2 + eyy ^ 2) / 2 + Q2 * exx * eyy + 2 * c44 * exy ^ 2) :
    c11 * (exx ^ 2 + eyy ^ 2 + ((-c12) * (exx + eyy) / c11) ^ 2) / 2 + c12 * (exx * eyy + eyy * ((-c12) * (exx + eyy) / c11) + (-c12) * (exx + eyy) / c11 * exx) + 2 * c44 * exy ^ 2 = fred := by
  subst efred eQ2 eQ1
  field_simp
  ring

/-- For positive h, eta, gp and Uw, the thin-layer velocity v at z = h equals the velocity Uw of the wafer's bonded face. -/
theorem thin_layer_velocity_no_slip_at_wafer (h eta gp Uw : ℝ) (hh : 0 < h) (heta : 0 < eta) (hgp : 0 < gp) (hUw : 0 < Uw) :
    h * (h - h) * gp / (2 * eta) + h * Uw / h = Uw := by
  field_simp
  ring

/-- For positive h, eta, gp and Uw, the shear stress eta·dv/dz at z = h equals h·gp/2 + eta·Uw/h. -/
theorem thin_layer_shear_stress_at_wafer (h eta gp Uw : ℝ) (hh : 0 < h) (heta : 0 < eta) (hgp : 0 < gp) (hUw : 0 < Uw) :
    eta * deriv (fun z ↦ z * (z - h) * gp / (2 * eta) + z * Uw / h) h = h * gp / 2 + eta * Uw / h := by
  have hder : HasDerivAt (fun z ↦ z * (z - h) * gp / (2 * eta) + z * Uw / h) _ h :=
    ((((hasDerivAt_id' _).fun_mul ((hasDerivAt_id' _).sub_const h)).mul_const gp).div_const (2 * eta)).fun_add (((hasDerivAt_id' _).mul_const Uw).div_const h)
  rw [hder.deriv]
  field_simp
  ring

/-- For positive k, h and Am, the vertical velocity profile W vanishes at the carrier, written as W(0) + Am = Am. -/
theorem vertical_velocity_vanishes_at_carrier (k h Am : ℝ) (hk : 0 < k) (hh : 0 < h) (hAm : 0 < Am) :
    Am * ((sinh (k * h) + k * h * cosh (k * h)) * (sinh (k * 0) - k * 0 * cosh (k * 0)) + k * h * sinh (k * h) * k * 0 * sinh (k * 0)) + Am = Am := by
  norm_num

/-- For positive k, h and Am, dW/dz vanishes at z = 0, which is the no-slip condition at the carrier. It is written as W′(0) + Am = Am. -/
theorem wave_flow_no_slip_at_carrier (k h Am : ℝ) (hk : 0 < k) (hh : 0 < h) (hAm : 0 < Am) :
    deriv (fun z ↦ Am * ((sinh (k * h) + k * h * cosh (k * h)) * (sinh (k * z) - k * z * cosh (k * z)) + k * h * sinh (k * h) * k * z * sinh (k * z))) 0 + Am = Am := by
  have hder : HasDerivAt (fun z ↦ Am * ((sinh (k * h) + k * h * cosh (k * h)) * (sinh (k * z) - k * z * cosh (k * z)) + k * h * sinh (k * h) * k * z * sinh (k * z))) _ 0 :=
    (((((hasDerivAt_id' _).const_mul k).sinh.fun_sub (((hasDerivAt_id' _).const_mul k).fun_mul ((hasDerivAt_id' _).const_mul k).cosh)).const_mul (sinh (k * h) + k * h * cosh (k * h))).fun_add (((hasDerivAt_id' _).const_mul (k * h * sinh (k * h) * k)).fun_mul ((hasDerivAt_id' _).const_mul k).sinh)).const_mul Am
  rw [hder.deriv]
  norm_num

/-- For positive k, h and Am, dW/dz vanishes at z = h, which is the no-slip condition at a bonded face with no in-plane motion. It is written as W′(h) + Am = Am. -/
theorem wave_flow_no_slip_at_wafer (k h Am : ℝ) (hk : 0 < k) (hh : 0 < h) (hAm : 0 < Am) :
    deriv (fun z ↦ Am * ((sinh (k * h) + k * h * cosh (k * h)) * (sinh (k * z) - k * z * cosh (k * z)) + k * h * sinh (k * h) * k * z * sinh (k * z))) h + Am = Am := by
  have hder : HasDerivAt (fun z ↦ Am * ((sinh (k * h) + k * h * cosh (k * h)) * (sinh (k * z) - k * z * cosh (k * z)) + k * h * sinh (k * h) * k * z * sinh (k * z))) _ h :=
    (((((hasDerivAt_id' _).const_mul k).sinh.fun_sub (((hasDerivAt_id' _).const_mul k).fun_mul ((hasDerivAt_id' _).const_mul k).cosh)).const_mul (sinh (k * h) + k * h * cosh (k * h))).fun_add (((hasDerivAt_id' _).const_mul (k * h * sinh (k * h) * k)).fun_mul ((hasDerivAt_id' _).const_mul k).sinh)).const_mul Am
  rw [hder.deriv]
  ring

end ElasticEnergyOfAWaferAnd
